import Mathlib

/-!
# The Teter–Payne–Allan preconditioner in a diagonal model

The Teter–Payne–Allan preconditioner of a plane-wave eigensolver multiplies each residual component by K = P/(P+16x⁴), where P = 27+18x+12x²+8x³. Here x = g/T, with g the plane wave's kinetic energy and T the eigenvector's kinetic energy expectation value; f denotes 2(x−1)+81/P.

The Hamiltonian minus its eigenvalue is modelled as diagonal with entries g+Δ, for constant Δ > 0, so the preconditioned matrix has eigenvalues y = (g+Δ)K. Dropping 81/P from 1/K at large x gives y ≈ T(g+Δ)/(2(g−T)). In the theorem inverting this formula, yy is a reading of y at g, and q is Δ.

A step of length τ along the negative preconditioned residual multiplies each error component by 1−τy. In the theorem on this factor, q is the smallest eigenvalue y, t is the largest, and t/q is the condition number κ.
-/

open Real

namespace TheTeterPayneAllanPreconditionerIn

/-- For x > 0, the preconditioner's polynomial P multiplied by 2x − 3 equals 16x⁴ − 81. -/
theorem preconditioner_polynomial_geometric_sum (x P : ℝ) (hx : 0 < x) (eP : P = 27 + 18 * x + 12 * x ^ 2 + 8 * x ^ 3) :
    (2 * x - 3) * P = 16 * x ^ 4 - 81 := by
  subst eP
  ring

/-- For x > 0, the reciprocal of the preconditioner K equals the linear term 2(x − 1) plus the remainder 81/P. -/
theorem inverse_preconditioner_eq_linear_plus_remainder (x P K f : ℝ) (hx : 0 < x) (eP : P = 27 + 18 * x + 12 * x ^ 2 + 8 * x ^ 3)
    (eK : K = P / (P + 16 * x ^ 4)) (ef : f = 2 * (x - 1) + 81 / P) :
    1 / K = f := by
  subst ef eK eP
  field_simp
  ring

/-- For x > 0, the difference between 1 + 2x and the reciprocal of the preconditioner K equals 2x(27 + 18x + 12x²)/P. -/
theorem one_add_two_x_sub_inverse_preconditioner_eq (x P K : ℝ) (hx : 0 < x) (eP : P = 27 + 18 * x + 12 * x ^ 2 + 8 * x ^ 3)
    (eK : K = P / (P + 16 * x ^ 4)) :
    1 + 2 * x - 1 / K = 2 * x * (27 + 18 * x + 12 * x ^ 2) / P := by
  subst eK eP
  field_simp
  ring

/-- For positive g, Δ = q and reading yy, inserting the estimate T = 2·yy·g/(g + Δ + 2·yy) into the large-x formula T(g + Δ)/(2(g − T)) returns the reading yy, provided T ≠ g. -/
theorem kinetic_energy_estimate_solves_large_x_formula (g q yy : ℝ) (hg : 0 < g) (hq : 0 < q) (hyy : 0 < yy)
    (hne : 2 * (g - 2 * yy * g / (g + q + 2 * yy)) ≠ 0) :
    2 * yy * g / (g + q + 2 * yy) * (g + q) / (2 * (g - 2 * yy * g / (g + q + 2 * yy))) = yy := by
  grind

/-- For positive extreme eigenvalues q and t and the step length τ = 2/(q + t), the factor 1 − τq of the error component with the smallest eigenvalue equals (κ − 1)/(κ + 1), where κ = t/q. -/
theorem error_factor_at_smallest_eigenvalue_from_condition_number (t q : ℝ) (ht : 0 < t) (hq : 0 < q) :
    1 - 2 * q / (q + t) = (t / q - 1) / (t / q + 1) := by
  field_simp
  ring

end TheTeterPayneAllanPreconditionerIn
